import Mathlib

/-!
# Thermal stress around a bonded via and Boussinesq's surface displacement

A long solid cylinder (the via) of radius a is perfectly bonded in a wide wafer. Both are linear elastic and isotropic, with the same Young's modulus Y, Poisson ratio nu, shear modulus Gs and first Lamé constant lam. On uniform cooling the via would, if free, shrink by the strain em more than the wafer. Far below the surface the axial strain is zero relative to the freely contracted wafer. From that same state, the radial displacement is −B·r in the via and uo = −B·a²/r in the wafer, where r is the distance from the via axis. Tension is positive.

The last theorem concerns a normal point force P pressing into the flat surface of an elastic half-space. There r is the distance from the force's line of action, and the radial displacement is P/(4π·Gs) times the factor considered.
-/

open Real

namespace ThermalStressAroundABondedVia

/-- For the displacement −B·a²/r in the wafer, Hooke's law with zero axial strain gives the radial stress Y·em/(2(1 − nu)) · a²/r². -/
theorem wafer_radial_stress_eq (r a Y em nu Gs lam B uo : ℝ) (hr : 0 < r) (ha : 0 < a) (hY : 0 < Y) (hem : 0 < em)
    (hnu : 0 < nu) (hne : (1 + nu) * (1 - 2 * nu) ≠ 0) (hne1 : 2 * (1 - nu) ≠ 0)
    (eGs : Gs = Y / (2 * (1 + nu))) (elam : lam = Y * nu / ((1 + nu) * (1 - 2 * nu)))
    (eB : B = (1 + nu) * em / (2 * (1 - nu))) (euo : uo = (-B) * a ^ 2 / r) :
    lam * (deriv (fun r ↦ (-((1 + nu) * em / (2 * (1 - nu)))) * a ^ 2 / r) r + uo / r) + 2 * Gs * deriv (fun r ↦ (-((1 + nu) * em / (2 * (1 - nu)))) * a ^ 2 / r) r = Y * em / (2 * (1 - nu)) * a ^ 2 / r ^ 2 := by
  subst euo eB elam eGs
  have hder : HasDerivAt (fun r ↦ (-((1 + nu) * em / (2 * (1 - nu)))) * a ^ 2 / r) _ r :=
    (hasDerivAt_const _ ((-((1 + nu) * em / (2 * (1 - nu)))) * a ^ 2)).fun_div (hasDerivAt_id' _) (by positivity)
  rw [hder.deriv]
  field_simp
  ring

/-- In the via, where the elastic strain is em − B in the radial and hoop directions and em along the axis, Hooke's law gives the radial stress Y·em/(2(1 − nu)). -/
theorem via_radial_stress_eq (Y em nu B Gs lam : ℝ) (hY : 0 < Y) (hem : 0 < em) (hnu : 0 < nu)
    (hne : 2 * (1 - nu) ≠ 0) (hne1 : (1 + nu) * (1 - 2 * nu) ≠ 0)
    (eB : B = (1 + nu) * em / (2 * (1 - nu))) (eGs : Gs = Y / (2 * (1 + nu)))
    (elam : lam = Y * nu / ((1 + nu) * (1 - 2 * nu))) :
    lam * (3 * em - 2 * B) + 2 * Gs * (em - B) = Y * em / (2 * (1 - nu)) := by
  subst elam eGs eB
  grind

/-- For the same elastic strains in the via, Hooke's law gives the axial stress Y·em/(1 − nu). -/
theorem via_axial_stress_eq (Y em nu B Gs lam : ℝ) (hY : 0 < Y) (hem : 0 < em) (hnu : 0 < nu)
    (hne : 2 * (1 - nu) ≠ 0) (hne1 : (1 + nu) * (1 - 2 * nu) ≠ 0) (hne2 : 1 - nu ≠ 0)
    (eB : B = (1 + nu) * em / (2 * (1 - nu))) (eGs : Gs = Y / (2 * (1 + nu)))
    (elam : lam = Y * nu / ((1 + nu) * (1 - 2 * nu))) :
    lam * (3 * em - 2 * B) + 2 * Gs * em = Y * em / (1 - nu) := by
  subst elam eGs eB
  grind

/-- At depth z = 0, the factor r·z/R³ − (1 − 2nu)·r/(R(R + z)) in Boussinesq's radial displacement, with R = √(r² + z²), equals −(1 − 2nu)/r. -/
theorem boussinesq_radial_factor_at_surface (r nu : ℝ) (hr : 0 < r) (hnu : 0 < nu) (hne : (√(r ^ 2 + 0 ^ 2)) ^ 3 ≠ 0)
    (hne1 : √(r ^ 2 + 0 ^ 2) * (√(r ^ 2 + 0 ^ 2) + 0) ≠ 0) :
    r * 0 / (√(r ^ 2 + 0 ^ 2)) ^ 3 - (1 - 2 * nu) * r / (√(r ^ 2 + 0 ^ 2) * (√(r ^ 2 + 0 ^ 2) + 0)) = (-(1 - 2 * nu)) / r := by
  grind

end ThermalStressAroundABondedVia
